import Mathlib

/-!
# Depletion-layer Miller capacitance and the initial slope of a MOSFET's voltage fall

An n-channel MOSFET turns on a clamped inductive load. Its drain–source voltage vs falls from the supply voltage Vs to zero in the time Ts, with the gate on a constant plateau voltage and a constant gate current. The gate–drain (Miller) charge is the donor charge of a planar, quasi-static depletion layer of area As, permittivity ep and uniform charge density rho (elementary charge times donor density). All of vs is assumed to drop across this layer. Its width is then w = √(2·ep·vs/rho) and its charge is Q = rho·As·w; the Miller capacitance is dQ/dvs. The constant gate current removes Q linearly in time, giving the waveform Vs·(1 − t/Ts)², where t is the time since the fall began. The theorems take these expressions for charge and waveform as given and compute their derivatives.
-/

open Real

namespace DepletionLayerMillerCapacitanceAndThe

/-- For positive rho, ep, As and vs, the derivative of the depletion charge rho·As·w with respect to the voltage vs equals ep·As/w, the capacitance of parallel plates separated by the layer width w = √(2·ep·vs/rho). -/
theorem depletion_capacitance_eq_permittivity_mul_area_div_width (rho ep As vs : ℝ) (hrho : 0 < rho) (hep : 0 < ep) (hAs : 0 < As) (hvs : 0 < vs) :
    deriv (fun vs ↦ rho * As * √(2 * ep * vs / rho)) vs = ep * As / √(2 * ep * vs / rho) := by
  have hder : HasDerivAt (fun vs ↦ rho * As * √(2 * ep * vs / rho)) _ vs :=
    ((((hasDerivAt_id' _).const_mul (2 * ep)).div_const rho).sqrt (by positivity)).const_mul (rho * As)
  rw [hder.deriv]
  field_simp

/-- For positive Vs and Ts, the time derivative of the waveform Vs·(1 − t/Ts)² at t = 0 is −2·Vs/Ts, twice the mean slope −Vs/Ts of the fall. -/
theorem initial_voltage_slope_eq_twice_mean_slope (Vs Ts : ℝ) (hVs : 0 < Vs) (hTs : 0 < Ts) :
    deriv (fun t ↦ Vs * (1 - t / Ts) ^ 2) 0 = (-2) * Vs / Ts := by
  have hder : HasDerivAt (fun t ↦ Vs * (1 - t / Ts) ^ 2) _ 0 :=
    ((((hasDerivAt_id' _).div_const Ts).const_sub 1).fun_pow 2).const_mul Vs
  rw [hder.deriv]
  ring

end DepletionLayerMillerCapacitanceAndThe
